import Mathlib

/-!
# Electron escape from the absorber of a uni-travelling-carrier photodiode

Electrons generated by light in a photodiode absorber of thickness W diffuse with constant D, without drift or recombination. A blocking layer at u = 0 passes no electrons; at u = 1 they leave with velocity v. Here u is the starting depth divided by W, and g = D/(vW). For an escape time t and a real rate s > 0, the mean of exp(−st) over diffusion paths from u is ψ(u) = cosh(qu)/(cosh q + g q sinh q), with q = W√(s/D).

Light entering through the blocking layer with absorption coefficient α makes the generation profile exponential instead of uniform. To first order in αW, this changes the variance of the escape time by 1/120 and the square of its mean by 1/36 + g/12, both in units of αW·(W²/D)².
-/

open Real

namespace ElectronEscapeFromTheAbsorberOf

/-- The function ψ(u) = cosh(qu)/(cosh q + g q sinh q) satisfies the boundary condition g ψ′(1) = 1 − ψ(1) at the exit of the absorber. -/
theorem escape_time_transform_satisfies_exit_condition (q g : ℝ) (hq : 0 < q) (hg : 0 < g) :
    g * deriv (fun u ↦ cosh (q * u) / (cosh q + g * q * sinh q)) 1 = 1 - cosh (q * 1) / (cosh q + g * q * sinh q) := by
  have hder : HasDerivAt (fun u ↦ cosh (q * u) / (cosh q + g * q * sinh q)) _ 1 :=
    ((hasDerivAt_id' _).const_mul q).cosh.div_const (cosh q + g * q * sinh q)
  rw [hder.deriv]
  field_simp
  ring

/-- The first-order change in the squared mean escape time, with coefficient 1/36 + g/12, is 10/3 + 10g times the change in the variance, with coefficient 1/120. -/
theorem ratio_of_squared_mean_shift_to_variance_shift (g : ℝ) (hg : 0 < g) :
    (1 / 36 + g / 12) / (1 / 120) = 10 / 3 + 10 * g := by
  ring

end ElectronEscapeFromTheAbsorberOf
